import Mathlib

/-!
# Hydrogen pairing on Si(100)-2×1: sensitivity of the pairing constant

Hydrogen atoms on Si(100)-2×1 occupy surface dimers with two equivalent sites each. Different dimers do not interact, and their populations are in equilibrium. The coverage tv is the number of H atoms per surface Si atom, and t2 is the fraction of dimers holding two H atoms. Counting gives 1 − 2·tv + t2 for the fraction of empty dimers and s = tv − t2 for half the fraction of singly occupied ones.

The pairing constant is K = t2·(1 − 2·tv + t2)/(tv − t2)², written Kp where it is a given number. It equals exp(ε/k_BT), where ε is the energy released when two singly occupied dimers become one doubly occupied and one empty dimer. At given coverage θ, equilibrium gives s = 2θ(1 − θ)/(1 + √(1 + 4(Kp − 1)θ(1 − θ))). The coverage sensitivity B = 2θ/(1 − θ − s) + 2θ/s is −∂ln K/∂ln θ at fixed t2.
-/

open Real

namespace HydrogenPairingOnSiSensitivityOf

/-- At fixed coverage, the derivative of ln K with respect to the doubly occupied fraction, multiplied by that fraction, is 1 plus the ratio of doubly occupied to empty dimers plus 2·t2/(tv − t2). -/
theorem pairing_constant_sensitivity_to_doubly_occupied_fraction (t2 tv : ℝ) (ht2 : 0 < t2) (htv : 0 < tv) (hne : (tv - t2) ^ 2 ≠ 0)
    (hne1 : 1 - 2 * tv + t2 ≠ 0) (hne2 : tv - t2 ≠ 0) :
    t2 * deriv (fun t2 ↦ log (t2 * (1 - 2 * tv + t2) / (tv - t2) ^ 2)) t2 = 1 + t2 / (1 - 2 * tv + t2) + 2 * t2 / (tv - t2) := by
  have hder : HasDerivAt (fun t2 ↦ log (t2 * (1 - 2 * tv + t2) / (tv - t2) ^ 2)) _ t2 :=
    (((hasDerivAt_id' _).fun_mul ((hasDerivAt_id' _).const_add (1 - 2 * tv))).fun_div (((hasDerivAt_id' _).const_sub tv).fun_pow 2) hne).log (by positivity)
  rw [hder.deriv]
  field_simp
  ring

/-- At coverage 1/2, with the equilibrium value of s inserted, the coverage sensitivity B equals 2(1 + √Kp)²/√Kp. -/
theorem coverage_sensitivity_at_half_coverage (Kp : ℝ) (hKp : 0 < Kp)
    (hne : 1 - 1 / 2 - 2 * (1 / 2) * (1 - 1 / 2) / (1 + √(1 + 4 * (Kp - 1) * (1 / 2) * (1 - 1 / 2))) ≠ 0)
    (hne1 : 1 + √(1 + 4 * (Kp - 1) * (1 / 2) * (1 - 1 / 2)) ≠ 0)
    (hne2 : 2 * (1 / 2) * (1 - 1 / 2) / (1 + √(1 + 4 * (Kp - 1) * (1 / 2) * (1 - 1 / 2))) ≠ 0) :
    2 * (1 / 2) / (1 - 1 / 2 - 2 * (1 / 2) * (1 - 1 / 2) / (1 + √(1 + 4 * (Kp - 1) * (1 / 2) * (1 - 1 / 2)))) + 2 * (1 / 2) / (2 * (1 / 2) * (1 - 1 / 2) / (1 + √(1 + 4 * (Kp - 1) * (1 / 2) * (1 - 1 / 2)))) = 2 * (1 + √Kp) ^ 2 / √Kp := by
  grind

end HydrogenPairingOnSiSensitivityOf
